import Mathlib

/-!
# Matching conditions for an electron bound to an oxide defect between two electrodes

An electron of effective mass m moves along z through a flat oxide barrier 0 < z < t_ox between a channel and a gate. A defect at z = x is the well −(ħ²κ/m)δ(z − x), which imposes ψ′(x⁺) − ψ′(x⁻) = −2κψ(x). Here kap is κ, the decay constant of the bound state in an unbounded oxide. With both electrodes present, the decay constant becomes q, and qq is q/κ. With r the reflection amplitude at either interface, a = r·exp(−2qx) and b = r·exp(−2q(t_ox − x)). At the defect, ψ′/ψ equals q(1 − a)/(1 + a) on the channel side and −q(1 − b)/(1 + b) on the gate side. The jump condition then gives qq(1 − ab) = (1 + a)(1 + b). Physically qq, a and b are complex; the theorems take them real and positive.
-/

open Real

namespace MatchingConditionsForAnElectronBound

/-- For the bound state exp(−κ|z − x|), the slope of the right branch minus the slope of the left branch at the defect z = x equals −2κ. -/
theorem bound_state_slope_jump (kap x : ℝ) (hkap : 0 < kap) (hx : 0 < x) :
    deriv (fun z ↦ exp ((-kap) * (z - x))) x - deriv (fun z ↦ exp (kap * (z - x))) x = (-2) * kap := by
  have hder1 : HasDerivAt (fun z ↦ exp ((-kap) * (z - x))) _ x :=
    (((hasDerivAt_id' _).sub_const x).const_mul (-kap)).exp
  have hder2 : HasDerivAt (fun z ↦ exp (kap * (z - x))) _ x :=
    (((hasDerivAt_id' _).sub_const x).const_mul kap).exp
  rw [hder1.deriv, hder2.deriv]
  simp
  ring

/-- The channel-side term (1 − a)/(1 + a) and the gate-side term (1 − b)/(1 + b) of the jump condition add up to 2(1 − ab)/((1 + a)(1 + b)). -/
theorem log_derivative_terms_over_common_denominator (a b : ℝ) (ha : 0 < a) (hb : 0 < b) :
    (1 - a) / (1 + a) + (1 - b) / (1 + b) = 2 * (1 - a * b) / ((1 + a) * (1 + b)) := by
  field_simp
  ring

/-- The difference of the two sides of the matching condition qq(1 − ab) = (1 + a)(1 + b) equals qq − (1 + a + b) minus the term ab(1 + qq), which involves both interfaces. -/
theorem matching_condition_expanded_with_cross_term (qq a b : ℝ) (hqq : 0 < qq) (ha : 0 < a) (hb : 0 < b) :
    qq * (1 - a * b) - (1 + a) * (1 + b) = qq - (1 + a + b + a * b * (1 + qq)) := by
  ring

end MatchingConditionsForAnElectronBound
